import Mathlib

/-!
# Berg's accumulative weight recursion: combining entropy slopes from several runs

The entropy slope between two neighbouring bins, a step ε apart, is estimated from histograms of successive sampling runs. Within a run, sampling weights are fixed and entries independent. Errors are taken to first order, and variances are treated as known.

In one run, x and y are the positive counts in the two bins. Its slope estimate has variance (1/x + 1/y)/ε², and xy/(x + y) is called the run's weight. For three runs, q1, q2, q3 are these positive weights and g1, g2, g3 the single-run slope estimates, with uncorrelated errors and variances 1/(ε²·q1), 1/(ε²·q2), 1/(ε²·q3). An unbiased linear combination of the estimates has coefficients c1, c2 and 1 − c1 − c2. The theorems are algebraic steps toward Berg's recursion, which updates the weighted mean slope run by run.
-/

open Real

namespace BergSAccumulativeWeightRecursionCombining

/-- For positive counts x and y in neighbouring bins, the reciprocal of the run's weight xy/(x + y) equals 1/x + 1/y. -/
theorem reciprocal_run_weight_eq_sum_of_reciprocal_counts (x y : ℝ) (hx : 0 < x) (hy : 0 < y) :
    1 / (x * y / (x + y)) = 1 / x + 1 / y := by
  field_simp
  ring

/-- For three runs with coefficients summing to 1, the sum of each squared coefficient divided by its run's weight (ε² times the variance of the combination) equals 1/(q1 + q2 + q3) plus one term per run. That term is the squared deviation of the coefficient from the run's share of the total weight, divided by the run's weight. -/
theorem three_run_variance_eq_reciprocal_total_weight_plus_squares (q1 q2 q3 c1 c2 : ℝ) (hq1 : 0 < q1) (hq2 : 0 < q2) (hq3 : 0 < q3) :
    c1 ^ 2 / q1 + c2 ^ 2 / q2 + (1 - c1 - c2) ^ 2 / q3 = 1 / (q1 + q2 + q3) + (c1 - q1 / (q1 + q2 + q3)) ^ 2 / q1 + (c2 - q2 / (q1 + q2 + q3)) ^ 2 / q2 + (1 - c1 - c2 - q3 / (q1 + q2 + q3)) ^ 2 / q3 := by
  field_simp
  ring

/-- Take the weighted mean of the slope estimates g1 and g2, and add the gain q3/(q1 + q2 + q3) times the deviation of g3 from that mean. The result is the mean of all three estimates with weights q1, q2, q3. -/
theorem recursive_update_gives_three_run_weighted_mean (q1 q2 q3 g1 g2 g3 : ℝ) (hq1 : 0 < q1) (hq2 : 0 < q2) (hq3 : 0 < q3) :
    (q1 * g1 + q2 * g2) / (q1 + q2) + q3 / (q1 + q2 + q3) * (g3 - (q1 * g1 + q2 * g2) / (q1 + q2)) = (q1 * g1 + q2 * g2 + q3 * g3) / (q1 + q2 + q3) := by
  field_simp
  ring

end BergSAccumulativeWeightRecursionCombining
